import Mathlib

/-!
# Born–Mayer model of a rock-salt crystal: pressure and sensitivity of the hardness length

A static rock-salt crystal has point charges ±ze and Born–Mayer repulsion. Its energy per ion pair is U = −Kk/Rr + Aa·exp(−Rr/rh), with nearest-neighbour distance Rr, repulsion amplitude Aa and hardness length rh. The volume per pair is 2Rr³, so the pressure is −(dU/dRr)/(6Rr²). Here and in the pressure theorem, Kk = Mz²e²/(4πε₀), where M is the Madelung constant. With xx = Rr/rh, the zero-pressure condition reads xx²·exp(−xx) = Kk/(Aa·rh).

In the two sensitivity theorems the charge number z appears separately as zz, and Kk = Me²/(4πε₀). There r0 is the nearest-neighbour distance at zero pressure, Bb is the bulk modulus at that distance, and xs is the ratio r0/rh. These theorems take the model's relation xs = 2 + 18·Bb·r0⁴/(Kk·zz²) as a premise, so the fitted hardness length is r0/xs. All variables are positive.
-/

open Real

namespace BornMayerModelOfARock

/-- The left side of the zero-pressure condition, xx²·exp(−xx), has the derivative xx·(2 − xx)·exp(−xx) with respect to xx. -/
theorem derivative_of_left_side_of_zero_pressure_condition (xx : ℝ) (hxx : 0 < xx) :
    deriv (fun xx ↦ xx ^ 2 * exp (-xx)) xx = xx * (2 - xx) * exp (-xx) := by
  have hder : HasDerivAt (fun xx ↦ xx ^ 2 * exp (-xx)) _ xx :=
    ((hasDerivAt_id' _).fun_pow 2).fun_mul (hasDerivAt_id' _).fun_neg.exp
  rw [hder.deriv]
  ring

/-- The pressure −(dU/dRr)/(6Rr²) equals a net force divided by the area Rr². This force is the repulsion Aa/(6rh)·exp(−Rr/rh) of one nearest-neighbour bond minus the inverse-square attraction (Kk/6)/Rr². -/
theorem pressure_from_energy_eq_net_force_per_area (Rr rh Aa Kk : ℝ) (hRr : 0 < Rr) (hrh : 0 < rh) (hAa : 0 < Aa) (hKk : 0 < Kk) :
    (-deriv (fun Rr ↦ (-Kk) / Rr + Aa * exp ((-Rr) / rh)) Rr) / (6 * Rr ^ 2) = (Aa / (6 * rh) * exp ((-Rr) / rh) - Kk / 6 / Rr ^ 2) / Rr ^ 2 := by
  have hder : HasDerivAt (fun Rr ↦ (-Kk) / Rr + Aa * exp ((-Rr) / rh)) _ Rr :=
    ((hasDerivAt_const _ (-Kk)).fun_div (hasDerivAt_id' _) (by positivity)).fun_add (((hasDerivAt_id' _).fun_neg.div_const rh).exp.const_mul Aa)
  rw [hder.deriv]
  ring

/-- At fixed spacing r0 and charge number zz, the fitted hardness length rh = r0/xs depends on the bulk modulus according to ∂ln(rh)/∂ln(Bb) = −(1 − 2/xs). -/
theorem log_sensitivity_of_hardness_length_to_bulk_modulus (r0 Kk Bb zz xs : ℝ) (hr0 : 0 < r0) (hKk : 0 < Kk) (hBb : 0 < Bb) (hzz : 0 < zz)
    (exs : xs = 2 + 18 * Bb * r0 ^ 4 / (Kk * zz ^ 2)) :
    Bb * deriv (fun Bb ↦ log (r0 / (2 + 18 * Bb * r0 ^ 4 / (Kk * zz ^ 2)))) Bb = -(1 - 2 / xs) := by
  subst exs
  have hder : HasDerivAt (fun Bb ↦ log (r0 / (2 + 18 * Bb * r0 ^ 4 / (Kk * zz ^ 2)))) _ Bb :=
    ((hasDerivAt_const _ r0).fun_div (((((hasDerivAt_id' _).const_mul 18).mul_const (r0 ^ 4)).div_const (Kk * zz ^ 2)).const_add 2) (by positivity)).log (by positivity)
  rw [hder.deriv]
  field_simp
  ring

/-- At fixed spacing r0 and bulk modulus Bb, the fitted hardness length rh = r0/xs depends on the assumed charge number according to ∂ln(rh)/∂ln(zz) = 2(1 − 2/xs). -/
theorem log_sensitivity_of_hardness_length_to_charge_number (r0 Kk Bb zz xs : ℝ) (hr0 : 0 < r0) (hKk : 0 < Kk) (hBb : 0 < Bb) (hzz : 0 < zz)
    (exs : xs = 2 + 18 * Bb * r0 ^ 4 / (Kk * zz ^ 2)) :
    zz * deriv (fun zz ↦ log (r0 / (2 + 18 * Bb * r0 ^ 4 / (Kk * zz ^ 2)))) zz = 2 * (1 - 2 / xs) := by
  subst exs
  have hder : HasDerivAt (fun zz ↦ log (r0 / (2 + 18 * Bb * r0 ^ 4 / (Kk * zz ^ 2)))) _ zz :=
    ((hasDerivAt_const _ r0).fun_div (((hasDerivAt_const _ (18 * Bb * r0 ^ 4)).fun_div (((hasDerivAt_id' _).fun_pow 2).const_mul Kk) (by positivity)).const_add 2) (by positivity)).log (by positivity)
  rw [hder.deriv]
  field_simp
  ring

end BornMayerModelOfARock
